import Mathlib

/-!
# Field-Lowered Ion Barrier in Thin Oxide Growth

An oxide film of thickness X grows on a metal as ions of charge q cross a barrier into it. A fixed potential V across the film gives a uniform field, which pulls each ion outward with force Fo = qV/X. Without the field, the barrier has height Ws and its top lies a distance a from the rest site at x = 0. The energy profile is taken as quadratic near both points, with positive stiffnesses kw at the rest site and ks at the top; a cubic profile is also treated, with r = √(1 − 2·Fo·a/(3·Ws)). At temperature T, with k the Boltzmann constant, X1 = qaV/(kT) is the length that sets the field's effect on the growth rate, and c = kT(1/kw + 1/ks)/(2a²) is the coefficient of the second-order barrier correction.
-/

open Real

namespace FieldLoweredIonBarrierInThin

/-- The derivative of (X²/X1)·exp(−X1/X) with respect to the oxide thickness X is (1 + 2X/X1)·exp(−X1/X). -/
theorem deriv_sq_thickness_mul_exp (X X1 : ℝ) (hX : 0 < X) (hX1 : 0 < X1) :
    deriv (fun X ↦ X ^ 2 * exp ((-X1) / X) / X1) X = exp ((-X1) / X) * (1 + 2 * X / X1) := by
  have hder : HasDerivAt (fun X ↦ X ^ 2 * exp ((-X1) / X) / X1) _ X :=
    (((hasDerivAt_id' _).fun_pow 2).fun_mul ((hasDerivAt_const _ (-X1)).fun_div (hasDerivAt_id' _) (by positivity)).exp).div_const X1
  rw [hder.deriv]
  field_simp
  ring

/-- In the quadratic well with the field on, the energy has zero slope at x = Fo/kw. -/
theorem shifted_rest_site_is_stationary (Fo kw : ℝ) (hFo : 0 < Fo) (hkw : 0 < kw) :
    deriv (fun x ↦ kw * x ^ 2 / 2 - Fo * x) (Fo / kw) = 0 := by
  have hder : HasDerivAt (fun x ↦ kw * x ^ 2 / 2 - Fo * x) _ (Fo / kw) :=
    ((((hasDerivAt_id' _).fun_pow 2).const_mul kw).div_const 2).fun_sub ((hasDerivAt_id' _).const_mul Fo)
  rw [hder.deriv]
  grind

/-- In the quadratic barrier top with the field on, the energy has zero slope at x = a − Fo/ks. -/
theorem shifted_barrier_top_is_stationary (a Ws Fo ks : ℝ) (ha : 0 < a) (hWs : 0 < Ws) (hFo : 0 < Fo) (hks : 0 < ks) :
    deriv (fun x ↦ Ws - ks * (x - a) ^ 2 / 2 - Fo * x) (a - Fo / ks) = 0 := by
  have hder : HasDerivAt (fun x ↦ Ws - ks * (x - a) ^ 2 / 2 - Fo * x) _ (a - Fo / ks) :=
    ((((((hasDerivAt_id' _).sub_const a).fun_pow 2).const_mul ks).div_const 2).const_sub Ws).fun_sub ((hasDerivAt_id' _).const_mul Fo)
  rw [hder.deriv]
  grind

/-- The energy of the quadratic barrier top at x = a − Fo/ks minus that of the quadratic well at x = Fo/kw, both with the field on, is Ws − Fo·a + (Fo²/2)(1/kw + 1/ks). -/
theorem barrier_between_shifted_points (a Ws Fo kw ks : ℝ) (ha : 0 < a) (hWs : 0 < Ws) (hFo : 0 < Fo) (hkw : 0 < kw)
    (hks : 0 < ks) :
    Ws - ks * (a - Fo / ks - a) ^ 2 / 2 - Fo * (a - Fo / ks) - (kw * (Fo / kw) ^ 2 / 2 - Fo * (Fo / kw)) = Ws - Fo * a + Fo ^ 2 / 2 * (1 / kw + 1 / ks) := by
  field_simp
  ring

/-- For the cubic profile Ws(3x²/a² − 2x³/a³) with the field on, the energy at x/a = (1 + r)/2 minus that at x/a = (1 − r)/2 is r³ in units of Ws. -/
theorem cubic_profile_energy_difference (r : ℝ) (hr : 0 < r) :
    3 * ((1 + r) / 2) ^ 2 - 2 * ((1 + r) / 2) ^ 3 - 3 * (1 - r ^ 2) / 2 * ((1 + r) / 2) - (3 * ((1 - r) / 2) ^ 2 - 2 * ((1 - r) / 2) ^ 3 - 3 * (1 - r ^ 2) / 2 * ((1 - r) / 2)) = r ^ 3 := by
  ring

/-- The growth-rate exponent with the second-order barrier correction, X1/X − c(X1/X)², has the derivative −(X1/X²)(1 − 2c·X1/X) with respect to the oxide thickness X. -/
theorem deriv_corrected_rate_exponent (X X1 c : ℝ) (hX : 0 < X) (hX1 : 0 < X1) (hc : 0 < c) :
    deriv (fun X ↦ X1 / X - c * X1 ^ 2 / X ^ 2) X = (-X1) / X ^ 2 * (1 - 2 * c * X1 / X) := by
  have hder : HasDerivAt (fun X ↦ X1 / X - c * X1 ^ 2 / X ^ 2) _ X :=
    ((hasDerivAt_const _ X1).fun_div (hasDerivAt_id' _) (by positivity)).fun_sub ((hasDerivAt_const _ (c * X1 ^ 2)).fun_div ((hasDerivAt_id' _).fun_pow 2) (by positivity))
  rw [hder.deriv]
  field_simp
  ring

end FieldLoweredIonBarrierInThin
